import Mathlib

/-!
# Coulomb Sturmians: algebra for the resolvent poles and the two-photon 1s–2s amplitude of hydrogen

In atomic units, a nonrelativistic electron moves in the field of a point charge zz > 0 at energy E = −k²/2, with k > 0. The Coulomb Sturmians Sₙ are the radial solutions at fixed k with charge eigenvalue q = nk. The resolvent is a sum over them with denominators nk − zz; the bound levels are Eₙ = −zz²/(2n²). The theorems treat the principal quantum number n as a positive real.

For the resonant two-photon 1s–2s amplitude of hydrogen, zz = 1, k² = 5/8, and the Sₙ are p waves. With the radial function u₂ₛ = r(1 − r/2)e^(−r/2)/√2, the dipole integral bₙ = ∫ Sₙ r u₂ₛ dr is taken as given in the form −Jₙ(4η² + 7η + 6)/(8√2 Δ²). Here Jₙ = ∫ Sₙ r e^(−r/2) dr, η = 2 − 2q and Δ = 1/4 − k² = −3/8.
-/

open Real

namespace CoulombSturmiansAlgebraForTheResolvent

/-- The energy difference Eₙ − E = (k² − (zz/n)²)/2 equals the Sturmian denominator nk − zz times (k + zz/n)/(2n). -/
theorem energy_difference_factors_through_sturmian_denominator (k zz n : ℝ) (hk : 0 < k) (hzz : 0 < zz) (hn : 0 < n) :
    (k ^ 2 - (zz / n) ^ 2) / 2 = (n * k - zz) * (k + zz / n) / (2 * n) := by
  field_simp
  ring

/-- With η = 2 − 2q and Δ² = (3/8)², the factor (4η² + 7η + 6)/(8√2 Δ²) that multiplies −Jₙ in the 2s dipole integral equals (8√2/9)(8q² − 23q + 18). -/
theorem dipole_2s_factor_as_quadratic_in_charge_eigenvalue (q : ℝ) (hq : 0 < q) :
    (4 * (2 - 2 * q) ^ 2 + 7 * (2 - 2 * q) + 6) / (8 * √2 * (3 / 8) ^ 2) = 8 * √2 / 9 * (8 * q ^ 2 - 23 * q + 18) := by
  field_simp
  rw [Real.sq_sqrt (by positivity)]
  ring

/-- The quadratic 8q² − 23q + 18 in the 2s dipole integral equals 8(q − 23/16)² + 47/32. -/
theorem dipole_2s_quadratic_completed_square (q : ℝ) (hq : 0 < q) :
    8 * q ^ 2 - 23 * q + 18 = 8 * (q - 23 / 16) ^ 2 + 47 / 32 := by
  ring

end CoulombSturmiansAlgebraForTheResolvent
